import Mathlib

/-!
# Loop weight, coupling and propagator from skeleton self-energies in zero dimensions

In a zero-dimensional model of a multivalley semiconductor, the dressed propagator Gs and the screened interaction W are numbers, and the coupling is y = Gs²·W. Each closed loop carries the weight ell: ell = −N describes N fermion flavours, while ell = 1 counts diagrams. The skeleton expansion of the self-energy without Hartree term is taken as given. Its contributions of orders W to W⁴ are Σ₁ = y/Gs, Σ₂ = y²/Gs, Σ₃ = g2·y³/Gs and Σ₄ = g3·y⁴/Gs, with g2 = 4 + 2·ell and g3 = 27 + 22·ell.

The variables t1, t2, t3 stand for Σ₁, Σ₂, Σ₃ regarded as independent data. From them one forms the ratio rhof = t1·t3/t2², the inferred flavour number Nf = 2 − rhof/2 and the inferred coupling yf = t2/t1. The sensitivity of an inferred quantity to a relative change in a datum t is t times its partial derivative with respect to t.
-/

open Real

namespace LoopWeightCouplingAndPropagatorFrom

/-- For positive y, ell and Gs, the ratio ρ = Σ₁Σ₃/Σ₂² satisfies 2 − ρ/2 = −ell. -/
theorem self_energy_ratio_gives_minus_loop_weight (y ell Gs g2 : ℝ) (hy : 0 < y) (hell : 0 < ell) (hGs : 0 < Gs) (eg2 : g2 = 4 + 2 * ell) :
    2 - y / Gs * (g2 * y ^ 3 / Gs) / (y ^ 2 / Gs) ^ 2 / 2 = -ell := by
  subst eg2
  field_simp
  ring

/-- For positive y and Gs, the ratio Σ₂/Σ₁ equals the coupling y. -/
theorem second_over_first_order_is_coupling (y Gs : ℝ) (hy : 0 < y) (hGs : 0 < Gs) :
    y ^ 2 / Gs / (y / Gs) = y := by
  field_simp

/-- For positive y and Gs, the ratio Σ₂/Σ₁² equals the dressed propagator Gs. -/
theorem second_over_first_order_squared_is_propagator (y Gs : ℝ) (hy : 0 < y) (hGs : 0 < Gs) :
    y ^ 2 / Gs / (y / Gs) ^ 2 = Gs := by
  field_simp

/-- For positive data t1, t2, t3, the squared sensitivities of the inferred flavour number Nf to relative changes in the three data add up to 6(Nf − 2)². -/
theorem flavour_number_sum_of_squared_sensitivities (t1 t2 t3 rhof Nf : ℝ) (ht1 : 0 < t1) (ht2 : 0 < t2) (ht3 : 0 < t3)
    (erhof : rhof = t1 * t3 / t2 ^ 2) (eNf : Nf = 2 - rhof / 2) :
    (t1 * deriv (fun t1 ↦ 2 - t1 * t3 / t2 ^ 2 / 2) t1) ^ 2 + (t2 * deriv (fun t2 ↦ 2 - t1 * t3 / t2 ^ 2 / 2) t2) ^ 2 + (t3 * deriv (fun t3 ↦ 2 - t1 * t3 / t2 ^ 2 / 2) t3) ^ 2 = 6 * (Nf - 2) ^ 2 := by
  subst eNf erhof
  have hder1 : HasDerivAt (fun t1 ↦ 2 - t1 * t3 / t2 ^ 2 / 2) _ t1 :=
    ((((hasDerivAt_id' _).mul_const t3).div_const (t2 ^ 2)).div_const 2).const_sub 2
  have hder2 : HasDerivAt (fun t2 ↦ 2 - t1 * t3 / t2 ^ 2 / 2) _ t2 :=
    (((hasDerivAt_const _ (t1 * t3)).fun_div ((hasDerivAt_id' _).fun_pow 2) (by positivity)).div_const 2).const_sub 2
  have hder3 : HasDerivAt (fun t3 ↦ 2 - t1 * t3 / t2 ^ 2 / 2) _ t3 :=
    ((((hasDerivAt_id' _).const_mul t1).div_const (t2 ^ 2)).div_const 2).const_sub 2
  rw [hder1.deriv, hder2.deriv, hder3.deriv]
  field_simp
  ring

/-- For positive data t1, t2, the squared sensitivities of the inferred coupling yf to relative changes in the two data add up to 2·yf². -/
theorem coupling_sum_of_squared_sensitivities (t1 t2 yf : ℝ) (ht1 : 0 < t1) (ht2 : 0 < t2) (eyf : yf = t2 / t1) :
    (t1 * deriv (fun t1 ↦ t2 / t1) t1) ^ 2 + (t2 * deriv (fun t2 ↦ t2 / t1) t2) ^ 2 = 2 * yf ^ 2 := by
  subst eyf
  have hder1 : HasDerivAt (fun t1 ↦ t2 / t1) _ t1 :=
    (hasDerivAt_const _ t2).fun_div (hasDerivAt_id' _) (by positivity)
  have hder2 : HasDerivAt (fun t2 ↦ t2 / t1) _ t2 :=
    (hasDerivAt_id' _).div_const t1
  rw [hder1.deriv, hder2.deriv]
  field_simp
  ring

/-- For positive y, ell and Gs, the fourth-order contribution is fixed by the first three: Σ₄ = (11ρ − 17)·Σ₂³/Σ₁², where ρ = Σ₁Σ₃/Σ₂². -/
theorem fourth_order_self_energy_from_first_three_orders (y ell Gs g2 g3 : ℝ) (hy : 0 < y) (hell : 0 < ell) (hGs : 0 < Gs)
    (eg2 : g2 = 4 + 2 * ell) (eg3 : g3 = 27 + 22 * ell) :
    (11 * (y / Gs * (g2 * y ^ 3 / Gs) / (y ^ 2 / Gs) ^ 2) - 17) * (y ^ 2 / Gs) ^ 3 / (y / Gs) ^ 2 = g3 * y ^ 4 / Gs := by
  subst eg3 eg2
  field_simp
  ring

end LoopWeightCouplingAndPropagatorFrom
